import Mathlib

/-!
# Coupling and detuning of a Fermi dyad with a dark overtone

In a linear triatomic molecule, a stretch fundamental and the l = 0 bend overtone mix through a coupling W, treated as a two-state problem. The overtone is assumed to have no transition moment of its own. Energies are wavenumbers, and the detuning δ is the unmixed stretch level minus the unmixed overtone level.

Em is the mean of the unmixed levels. Ds > 0 is the gap between the two observed bands, which lie at Em ± Ds/2. Rs > 0 is the ratio of their squared transition moments (band area divided by band wavenumber), upper over lower.

The model gives Ds² = δ² + 4W² and Rs = (Ds + δ)/(Ds − δ). The theorems concern the resulting expressions δ = Ds(Rs − 1)/(Rs + 1) and |W| = Ds√Rs/(Rs + 1).
-/

open Real

namespace CouplingAndDetuningOfAFermi

/-- The detuning δ = Ds(Rs − 1)/(Rs + 1) satisfies (Ds + δ)/(Ds − δ) = Rs, provided Ds − δ is nonzero. -/
theorem detuning_reproduces_squared_moment_ratio (Ds Rs : ℝ) (hDs : 0 < Ds) (hRs : 0 < Rs) (hne : Ds - Ds * (Rs - 1) / (Rs + 1) ≠ 0) :
    (Ds + Ds * (Rs - 1) / (Rs + 1)) / (Ds - Ds * (Rs - 1) / (Rs + 1)) = Rs := by
  field_simp
  ring

/-- The detuning δ = Ds(Rs − 1)/(Rs + 1) and the coupling magnitude |W| = Ds√Rs/(Rs + 1) satisfy δ² + 4|W|² = Ds². -/
theorem detuning_and_coupling_reproduce_gap (Ds Rs : ℝ) (hDs : 0 < Ds) (hRs : 0 < Rs) :
    (Ds * (Rs - 1) / (Rs + 1)) ^ 2 + 4 * (Ds * √Rs / (Rs + 1)) ^ 2 = Ds ^ 2 := by
  field_simp
  rw [Real.sq_sqrt (by positivity)]
  ring

/-- With δ = Ds(Rs − 1)/(Rs + 1), the unmixed stretch level Em + δ/2 equals the mean of the upper and lower band positions, Em + Ds/2 and Em − Ds/2, weighted in the ratio Rs : 1. -/
theorem unmixed_stretch_is_weighted_centroid_of_bands (Em Ds Rs : ℝ) (hDs : 0 < Ds) (hRs : 0 < Rs) :
    Em + Ds * (Rs - 1) / (2 * (Rs + 1)) = (Rs * (Em + Ds / 2) + (Em - Ds / 2)) / (Rs + 1) := by
  field_simp
  ring

/-- At fixed gap Ds, Rs times the derivative of ln|W| with respect to Rs equals −δ/(2Ds), where |W| = Ds√Rs/(Rs + 1) and δ = Ds(Rs − 1)/(Rs + 1). -/
theorem log_sensitivity_of_coupling_to_squared_moment_ratio (Ds Rs : ℝ) (hDs : 0 < Ds) (hRs : 0 < Rs) :
    Rs * deriv (fun Rs ↦ log (Ds * √Rs / (Rs + 1))) Rs = (-(Ds * (Rs - 1) / (Rs + 1))) / (2 * Ds) := by
  have hder : HasDerivAt (fun Rs ↦ log (Ds * √Rs / (Rs + 1))) _ Rs :=
    ((((hasDerivAt_id' _).sqrt (by positivity)).const_mul Ds).fun_div ((hasDerivAt_id' _).add_const 1) (by positivity)).log (by positivity)
  rw [hder.deriv]
  field_simp
  rw [Real.sq_sqrt (by positivity)]
  ring

end CouplingAndDetuningOfAFermi
